import Mathlib

/-!
# Oxide etching through a fluorocarbon film: inferred absorption, threshold and loss per cycle

Ar ions of energy u etch SiO₂ through a fluorocarbon film that absorbs the energy s per unit thickness. Under film thickness x the yield is taken proportional to √(u − s·x) − √q, with q the threshold energy, and is zero at or above the etch-stop thickness (u − q)/s. In a cycle the film thins to zero at constant speed under constant ion flux, from a starting thickness z no greater than the etch-stop thickness. The oxide loss per cycle is then proportional to the integral

B = 2[(√u)³ − (√(u − s·z))³]/(3s) − z√q.

Etch-stop thicknesses p1 and p2, measured at ion energies ea and eb respectively, determine absorption and threshold, both assumed independent of ion energy. The inferred absorption per unit thickness is sinv = (eb − ea)/(p2 − p1), and the inferred threshold energy is ea − sinv·p1.
-/

open Real

namespace OxideEtchingThroughAFluorocarbonFilm

/-- The partial derivative of the inferred absorption with respect to the first etch-stop thickness p1 is sinv/(p2 − p1). -/
theorem absorption_deriv_first_etch_stop (ea eb p1 p2 sinv : ℝ) (hea : 0 < ea) (heb : 0 < eb) (hp1 : 0 < p1) (hp2 : 0 < p2)
    (hne : p2 - p1 ≠ 0) (esinv : sinv = (eb - ea) / (p2 - p1)) :
    deriv (fun p1 ↦ (eb - ea) / (p2 - p1)) p1 = sinv / (p2 - p1) := by
  subst esinv
  have hder : HasDerivAt (fun p1 ↦ (eb - ea) / (p2 - p1)) _ p1 :=
    (hasDerivAt_const _ (eb - ea)).fun_div ((hasDerivAt_id' _).const_sub p2) hne
  rw [hder.deriv]
  field_simp
  ring

/-- The partial derivative of the inferred absorption with respect to the second etch-stop thickness p2 is −sinv/(p2 − p1). -/
theorem absorption_deriv_second_etch_stop (ea eb p1 p2 sinv : ℝ) (hea : 0 < ea) (heb : 0 < eb) (hp1 : 0 < p1) (hp2 : 0 < p2)
    (hne : p2 - p1 ≠ 0) (esinv : sinv = (eb - ea) / (p2 - p1)) :
    deriv (fun p2 ↦ (eb - ea) / (p2 - p1)) p2 = (-sinv) / (p2 - p1) := by
  subst esinv
  have hder : HasDerivAt (fun p2 ↦ (eb - ea) / (p2 - p1)) _ p2 :=
    (hasDerivAt_const _ (eb - ea)).fun_div ((hasDerivAt_id' _).sub_const p1) hne
  rw [hder.deriv]
  field_simp
  ring

/-- The partial derivative of the inferred threshold energy with respect to the first etch-stop thickness p1 is −sinv·p2/(p2 − p1). -/
theorem threshold_deriv_first_etch_stop (ea eb p1 p2 sinv : ℝ) (hea : 0 < ea) (heb : 0 < eb) (hp1 : 0 < p1) (hp2 : 0 < p2)
    (hne : p2 - p1 ≠ 0) (esinv : sinv = (eb - ea) / (p2 - p1)) :
    deriv (fun p1 ↦ ea - (eb - ea) / (p2 - p1) * p1) p1 = (-sinv) * p2 / (p2 - p1) := by
  subst esinv
  have hder : HasDerivAt (fun p1 ↦ ea - (eb - ea) / (p2 - p1) * p1) _ p1 :=
    (((hasDerivAt_const _ (eb - ea)).fun_div ((hasDerivAt_id' _).const_sub p2) hne).fun_mul (hasDerivAt_id' _)).const_sub ea
  rw [hder.deriv]
  field_simp
  ring

/-- The partial derivative of the inferred threshold energy with respect to the second etch-stop thickness p2 is sinv·p1/(p2 − p1). -/
theorem threshold_deriv_second_etch_stop (ea eb p1 p2 sinv : ℝ) (hea : 0 < ea) (heb : 0 < eb) (hp1 : 0 < p1) (hp2 : 0 < p2)
    (hne : p2 - p1 ≠ 0) (esinv : sinv = (eb - ea) / (p2 - p1)) :
    deriv (fun p2 ↦ ea - (eb - ea) / (p2 - p1) * p1) p2 = sinv * p1 / (p2 - p1) := by
  subst esinv
  have hder : HasDerivAt (fun p2 ↦ ea - (eb - ea) / (p2 - p1) * p1) _ p2 :=
    (((hasDerivAt_const _ (eb - ea)).fun_div ((hasDerivAt_id' _).sub_const p1) hne).mul_const p1).const_sub ea
  rw [hder.deriv]
  field_simp
  ring

/-- The product of the partial derivatives of the inferred absorption and the inferred threshold energy, summed over the two etch-stop thicknesses p1 and p2, equals −sinv²·(p1 + p2)/(p2 − p1)². -/
theorem sum_of_absorption_threshold_deriv_products (ea eb p1 p2 sinv : ℝ) (hea : 0 < ea) (heb : 0 < eb) (hp1 : 0 < p1) (hp2 : 0 < p2)
    (hne : p2 - p1 ≠ 0) (hne1 : (p2 - p1) ^ 2 ≠ 0) (esinv : sinv = (eb - ea) / (p2 - p1)) :
    deriv (fun p1 ↦ (eb - ea) / (p2 - p1)) p1 * deriv (fun p1 ↦ ea - (eb - ea) / (p2 - p1) * p1) p1 + deriv (fun p2 ↦ (eb - ea) / (p2 - p1)) p2 * deriv (fun p2 ↦ ea - (eb - ea) / (p2 - p1) * p1) p2 = (-sinv ^ 2) * (p1 + p2) / (p2 - p1) ^ 2 := by
  subst esinv
  have hder1 : HasDerivAt (fun p1 ↦ (eb - ea) / (p2 - p1)) _ p1 :=
    (hasDerivAt_const _ (eb - ea)).fun_div ((hasDerivAt_id' _).const_sub p2) hne
  have hder2 : HasDerivAt (fun p1 ↦ ea - (eb - ea) / (p2 - p1) * p1) _ p1 :=
    (((hasDerivAt_const _ (eb - ea)).fun_div ((hasDerivAt_id' _).const_sub p2) hne).fun_mul (hasDerivAt_id' _)).const_sub ea
  have hder3 : HasDerivAt (fun p2 ↦ (eb - ea) / (p2 - p1)) _ p2 :=
    (hasDerivAt_const _ (eb - ea)).fun_div ((hasDerivAt_id' _).sub_const p1) hne
  have hder4 : HasDerivAt (fun p2 ↦ ea - (eb - ea) / (p2 - p1) * p1) _ p2 :=
    (((hasDerivAt_const _ (eb - ea)).fun_div ((hasDerivAt_id' _).sub_const p1) hne).mul_const p1).const_sub ea
  rw [hder1.deriv, hder2.deriv, hder3.deriv, hder4.deriv]
  field_simp
  ring

/-- The partial derivative of the closed form B of the oxide loss integral with respect to the threshold energy q is −z/(2√q). -/
theorem loss_integral_deriv_threshold (u s z q : ℝ) (hu : 0 < u) (hs : 0 < s) (hz : 0 < z) (hq : 0 < q) :
    deriv (fun q ↦ 2 * ((√u) ^ 3 - (√(u - s * z)) ^ 3) / (3 * s) - z * √q) q = (-z) / (2 * √q) := by
  have hder : HasDerivAt (fun q ↦ 2 * ((√u) ^ 3 - (√(u - s * z)) ^ 3) / (3 * s) - z * √q) _ q :=
    (((hasDerivAt_id' _).sqrt (by positivity)).const_mul z).const_sub (2 * ((√u) ^ 3 - (√(u - s * z)) ^ 3) / (3 * s))
  rw [hder.deriv]
  ring

/-- When the starting film thickness is the etch-stop thickness (u − q)/s, the closed form B of the oxide loss integral equals (√u − √q)²·(2√u + √q)/(3s). -/
theorem loss_integral_at_etch_stop (u s q : ℝ) (hu : 0 < u) (hs : 0 < s) (hq : 0 < q) :
    2 * ((√u) ^ 3 - (√(u - s * ((u - q) / s))) ^ 3) / (3 * s) - (u - q) / s * √q = (√u - √q) ^ 2 * (2 * √u + √q) / (3 * s) := by
  grind

end OxideEtchingThroughAFluorocarbonFilm
